import Mathlib

/-!
# State counts for two equivalent particles in an l shell

Two identical particles occupy one shell with orbital angular momentum l, in units of ħ. The shell has 2l + 1 orbital projections m.

For spinless bosons, exchange symmetry allows the total orbital angular momenta L = 0, 2, …, 2l, which together hold (l + 1)(2l + 1) states.

For electrons with l ≥ 1, the 4l + 2 spin orbitals give (2l + 1)(4l + 1) two-electron states. In jj coupling the shell splits into subshells with one-electron angular momentum j = l − 1/2 and j = l + 1/2, containing 2l and 2l + 2 one-electron states. By the Pauli principle, two electrons in the same subshell have j(2j + 1) states.

The theorems are algebraic identities between these counts, stated for any positive real l.
-/

open Real

namespace StateCountsForTwoEquivalentParticles

/-- For two spinless bosons, the l(2l + 1) pairs of different m values and the 2l + 1 doubly occupied states add up to (l + 1)(2l + 1). -/
theorem boson_distinct_pairs_plus_doubly_occupied_count (l : ℝ) (hl : 0 < l) :
    l * (2 * l + 1) + (2 * l + 1) = (l + 1) * (2 * l + 1) := by
  ring

/-- The counts l(2l − 1) for both electrons in j = l − 1/2, (l + 1)(2l + 1) for both in j = l + 1/2, and 2l(2l + 2) for one in each subshell add up to (2l + 1)(4l + 1). -/
theorem jj_state_counts_sum_to_two_electron_total (l : ℝ) (hl : 0 < l) :
    l * (2 * l - 1) + (l + 1) * (2 * l + 1) + 2 * l * (2 * l + 2) = (2 * l + 1) * (4 * l + 1) := by
  ring

end StateCountsForTwoEquivalentParticles
